import Mathlib

/-!
# Charging a metal cluster with a dielectric shell

A metal cluster has a spherical conducting core of radius a and a dielectric shell of thickness s. The electrolyte outside the shell acts as a conductor. Core and electrolyte then form a spherical capacitor with capacitance C = 4πε₀ε·a(a + s)/s, where ε is the relative permittivity of the shell and ε₀ the vacuum permittivity. The core carries the charge ze, where e is the elementary charge and z the charge number, taken here as a real number. The charging work is z²e²/(2C), which is z²/2 in units of e²/C. The factor a(a + s)/s is the capacitance divided by 4πε₀ε, and log is the natural logarithm.
-/

open Real

namespace ChargingAMetalClusterWithA

/-- Raising the charge number of the core from z − 1 to z changes the charging work by z − 1/2, in units of e²/C. -/
theorem charging_work_step (z : ℝ) :
    z ^ 2 / 2 - (z - 1) ^ 2 / 2 = z - 1 / 2 := by
  ring

/-- At fixed shell thickness, the relative change of the capacitance per change of the core radius, d(ln C)/da, is 1/a + 1/(a + s). -/
theorem log_deriv_capacitance_core_radius (a s : ℝ) (ha : 0 < a) (hs : 0 < s) :
    deriv (fun a ↦ log (a * (a + s) / s)) a = 1 / a + 1 / (a + s) := by
  have hder : HasDerivAt (fun a ↦ log (a * (a + s) / s)) _ a :=
    (((hasDerivAt_id' _).fun_mul ((hasDerivAt_id' _).add_const s)).div_const s).log (by positivity)
  rw [hder.deriv]
  field_simp

end ChargingAMetalClusterWithA
